import Mathlib

/-!
# Coupling of non-orthogonal covalent and ionic valence-bond structures, with application to H₂

Two real, normalised valence-bond structures, covalent (1) and ionic (2), have overlap Sv and Hamiltonian elements A11, A22, A12; Hmean = (A11 + A22)/2. After symmetric orthogonalisation, Vg is their coupling and Wmean their mean diagonal energy.

For H₂ (atomic units, protons clamped at distance r), the singlet structures are built from identical normalised 1s orbitals a, b with overlap sv. These structures have overlap Sh and Hamiltonian elements B11, B22, B12, including nuclear repulsion. With ĥ the one-electron Hamiltonian (kinetic energy plus attraction to both protons), hh = ⟨a|ĥ|a⟩ and tt = ⟨a|ĥ|b⟩. Writing (ij|mn) for the Coulomb integral between densities ij and mn, UU = (aa|aa), JJ = (aa|bb), KK = (ab|ab), LL = (aa|ab).

The expressions for Vg, Wmean, Sh, B11, B22 and B12 are hypotheses; Sv, sv and r are taken positive.
-/

open Real

namespace CouplingOfNonOrthogonalCovalentAnd

/-- With the coupling Vg = (A12 − Sv·Hmean)/(1 − Sv²) and Sv² ≠ 1, the mean diagonal energy Hmean − Sv·Vg of the orthogonalised states equals (Hmean − Sv·A12)/(1 − Sv²). -/
theorem mean_orthogonalised_energy_in_original_elements (Sv A11 A22 A12 Hmean Vg Wmean : ℝ) (hSv : 0 < Sv) (hne : 1 - Sv ^ 2 ≠ 0)
    (eHmean : Hmean = (A11 + A22) / 2) (eVg : Vg = (A12 - Sv * Hmean) / (1 - Sv ^ 2))
    (eWmean : Wmean = Hmean - Sv * Vg) :
    Wmean = (Hmean - Sv * A12) / (1 - Sv ^ 2) := by
  subst eWmean eVg eHmean
  field_simp
  ring

/-- When both diagonal elements equal A11 and Sv² ≠ 1, the energy (A11 + A12)/(1 + Sv) of the symmetric combination minus the energy (A11 − A12)/(1 − Sv) of the antisymmetric one is twice the coupling (A12 − Sv·A11)/(1 − Sv²). -/
theorem splitting_at_crossing_eq_twice_coupling (Sv A11 A12 : ℝ) (hSv : 0 < Sv) (hne : 1 - Sv ≠ 0) (hne1 : 1 - Sv ^ 2 ≠ 0) :
    (A11 + A12) / (1 + Sv) - (A11 - A12) / (1 - Sv) = 2 * ((A12 - Sv * ((A11 + A11) / 2)) / (1 - Sv ^ 2)) := by
  field_simp
  ring

/-- For the overlap Sh = 2sv/(1 + sv²) of the covalent and ionic structures of H₂, 1 − Sh² equals (1 − sv²)²/(1 + sv²)². -/
theorem h2_one_sub_structure_overlap_sq (sv Sh : ℝ) (hsv : 0 < sv) (eSh : Sh = 2 * sv / (1 + sv ^ 2)) :
    1 - Sh ^ 2 = (1 - sv ^ 2) ^ 2 / (1 + sv ^ 2) ^ 2 := by
  subst eSh
  field_simp
  ring

/-- The diagonal energy of the ionic structure of H₂ minus that of the covalent structure is (UU − JJ)/(1 + sv²). -/
theorem h2_ionic_minus_covalent_energy (sv hh tt UU JJ KK r B11 B22 : ℝ) (hsv : 0 < sv) (hr : 0 < r)
    (eB11 : B11 = (2 * hh + 2 * sv * tt + JJ + KK) / (1 + sv ^ 2) + 1 / r)
    (eB22 : B22 = (2 * hh + 2 * sv * tt + UU + KK) / (1 + sv ^ 2) + 1 / r) :
    B22 - B11 = (UU - JJ) / (1 + sv ^ 2) := by
  subst eB22 eB11
  ring

/-- For H₂, the numerator B12 − Sh·(B11 + B22)/2 of the coupling, multiplied by (1 + sv²)², equals 2(1 + sv²)(sv·hh + tt + LL) − sv(4hh + 4sv·tt + UU + JJ + 2KK). The nuclear repulsion terms in 1/r cancel. -/
theorem h2_coupling_numerator_in_orbital_integrals (sv hh tt UU JJ KK LL r B11 Sh B12 B22 : ℝ) (hsv : 0 < sv) (hr : 0 < r)
    (eB11 : B11 = (2 * hh + 2 * sv * tt + JJ + KK) / (1 + sv ^ 2) + 1 / r)
    (eSh : Sh = 2 * sv / (1 + sv ^ 2))
    (eB12 : B12 = 2 * (sv * hh + tt + LL) / (1 + sv ^ 2) + Sh / r)
    (eB22 : B22 = (2 * hh + 2 * sv * tt + UU + KK) / (1 + sv ^ 2) + 1 / r) :
    (1 + sv ^ 2) ^ 2 * (B12 - Sh * (B11 + B22) / 2) = 2 * (1 + sv ^ 2) * (sv * hh + tt + LL) - sv * (4 * hh + 4 * sv * tt + UU + JJ + 2 * KK) := by
  subst eB22 eB12 eSh eB11
  field_simp
  ring

end CouplingOfNonOrthogonalCovalentAnd
